import Mathlib

/-!
# Cation vacancies and electron density in donor-doped oxides such as SnO₂:Sb

An oxide with cation valence z (z = 4 for SnO₂) contains singly ionised donors of density Dn, electrons of density n and cation vacancies of charge −z and density [V]. It is in equilibrium with ideal oxygen gas at fixed temperature and Dn; P is the oxygen pressure divided by the standard pressure. With ideal electrons and vacancies, vacancy formation has the mass-action constant K = [V]/(n^z P^(z/4)). Vacancies are assumed to compensate the donors (n ≪ Dn), so z[V] = Dn and hence zK n^z P^(z/4) = Dn.

In a statistical description, each cation site not taken by a donor is independently either filled, with weight 1, or vacant, with weight w, so its partition function is 1 + w. The variable u = ln w is minus the vacancy formation free energy divided by k_BT. In the theorems, log is the natural logarithm.
-/

open Real

namespace CationVacanciesAndElectronDensityIn

/-- For positive P, K, Dn and z, the value ln n = (ln Dn − ln(zK))/z − (ln P)/4 satisfies ln(zK) + z ln n + (z/4) ln P = ln Dn, the logarithmic form of mass action combined with vacancy compensation. -/
theorem quarter_power_law_satisfies_log_vacancy_compensation (P K Dn z : ℝ) (hP : 0 < P) (hK : 0 < K) (hDn : 0 < Dn) (hz : 0 < z) :
    log (z * K) + z * ((log Dn - log (z * K)) / z - log P / 4) + z * log P / 4 = log Dn := by
  field_simp
  ring

/-- For u > 0, that is for a vacancy weight w = exp u greater than 1, the derivative of ln(1 + exp u) with respect to u equals the vacant fraction exp u/(1 + exp u). -/
theorem deriv_log_site_partition_function_eq_vacant_fraction (u : ℝ) (hu : 0 < u) :
    deriv (fun u ↦ log (1 + exp u)) u = exp u / (1 + exp u) := by
  have hder : HasDerivAt (fun u ↦ log (1 + exp u)) _ u :=
    ((hasDerivAt_id' _).exp.const_add 1).log (by positivity)
  rw [hder.deriv]
  ring

end CationVacanciesAndElectronDensityIn
